import Mathlib

/-!
# Blocking of a precursor by a layer of hard-disc inhibitors in scaled-particle theory

Inhibitors, hard discs of radius R, form an equilibrium fluid covering the area fraction y of a uniform plane. A precursor, a hard disc of radius sR, arrives at a random point and reacts as on the bare surface unless it overlaps an inhibitor, in which case it leaves. P is its initial sticking probability relative to the bare surface, and w = −ln P. For −1 ≤ s ≤ 0, P = 1 − y(1+s)². For s ≥ 0, scaled-particle theory assumes w quadratic in s, giving w = −ln(1−y) + 2sy/(1−y) + s²b. Here b = y/(1−y)² is the surface pressure times πR²/(kT), with kT the thermal energy. In the theorems, wf is this w and v = 1/(1−y). The symbols hf, gf and qf stand for explicit formulas for ∂w/∂s, y·∂w/∂y and the ratio gf/hf.
-/

open Real

namespace BlockingOfAPrecursorByA

/-- For a point precursor (s = 0), the expression −ln(1 − y(1+s)²) and the scaled-particle expression for w have the same value. -/
theorem blocking_laws_agree_for_point_precursor (y : ℝ) (hy : 0 < y) (hne : 1 - y ≠ 0) (hne1 : (1 - y) ^ 2 ≠ 0) :
    -log (1 - y * (1 + 0) ^ 2) = (-log (1 - y)) + 2 * 0 * y / (1 - y) + 0 ^ 2 * y / (1 - y) ^ 2 := by
  ring

/-- For y > 0 and y ≠ 1, the reduced surface pressure b = y/(1−y)² satisfies the Gibbs–Duhem equation of the layer, db/dy = y[1/y + 1/(1−y) + 2/(1−y)² + db/dy]. -/
theorem reduced_pressure_satisfies_gibbs_duhem (y : ℝ) (hy : 0 < y) (hne : (1 - y) ^ 2 ≠ 0) (hne1 : 1 - y ≠ 0) :
    deriv (fun y ↦ y / (1 - y) ^ 2) y = y * (1 / y + 1 / (1 - y) + 2 / (1 - y) ^ 2 + deriv (fun y ↦ y / (1 - y) ^ 2) y) := by
  have hder : HasDerivAt (fun y ↦ y / (1 - y) ^ 2) _ y :=
    (hasDerivAt_id' _).fun_div (((hasDerivAt_id' _).const_sub 1).fun_pow 2) hne
  rw [hder.deriv]
  field_simp
  ring

/-- For s > 0, the derivative of the scaled-particle w with respect to the area fraction y is (1+s)² at y = 0. -/
theorem initial_slope_of_w_in_coverage (s : ℝ) (hs : 0 < s) (hne : (1 - 0) ^ 2 ≠ 0) :
    deriv (fun y ↦ (-log (1 - y)) + 2 * s * y / (1 - y) + s ^ 2 * y / (1 - y) ^ 2) 0 = (1 + s) ^ 2 := by
  have hder : HasDerivAt (fun y ↦ (-log (1 - y)) + 2 * s * y / (1 - y) + s ^ 2 * y / (1 - y) ^ 2) _ 0 :=
    ((((hasDerivAt_id' _).const_sub 1).log (by positivity)).fun_neg.fun_add (((hasDerivAt_id' _).const_mul (2 * s)).fun_div ((hasDerivAt_id' _).const_sub 1) (by positivity))).fun_add (((hasDerivAt_id' _).const_mul (s ^ 2)).fun_div (((hasDerivAt_id' _).const_sub 1).fun_pow 2) (by positivity))
  rw [hder.deriv]
  ring

/-- Completing the square in the size ratio s turns the scaled-particle law into w = −ln(1−y) − y + y(1 + s/(1−y))². -/
theorem w_as_completed_square_in_size_ratio (y s wf : ℝ) (hy : 0 < y) (hs : 0 < s) (hne : 1 - y ≠ 0) (hne1 : (1 - y) ^ 2 ≠ 0)
    (ewf : wf = (-log (1 - y)) + 2 * s * y / (1 - y) + s ^ 2 * y / (1 - y) ^ 2) :
    wf = (-log (1 - y)) - y + y * (1 + s / (1 - y)) ^ 2 := by
  subst ewf
  field_simp
  ring

/-- At fixed area fraction, the derivative of the scaled-particle w with respect to the size ratio s is hf = 2yv(1+sv). -/
theorem derivative_of_w_in_size_ratio (y s v hf : ℝ) (hy : 0 < y) (hs : 0 < s) (hne : 1 - y ≠ 0) (hne1 : (1 - y) ^ 2 ≠ 0)
    (ev : v = 1 / (1 - y)) (ehf : hf = 2 * y * v * (1 + s * v)) :
    deriv (fun s ↦ (-log (1 - y)) + 2 * s * y / (1 - y) + s ^ 2 * y / (1 - y) ^ 2) s = hf := by
  subst ehf ev
  have hder : HasDerivAt (fun s ↦ (-log (1 - y)) + 2 * s * y / (1 - y) + s ^ 2 * y / (1 - y) ^ 2) _ s :=
    (((((hasDerivAt_id' _).const_mul 2).mul_const y).div_const (1 - y)).const_add (-log (1 - y))).fun_add ((((hasDerivAt_id' _).fun_pow 2).mul_const y).div_const ((1 - y) ^ 2))
  rw [hder.deriv]
  field_simp
  ring

/-- At fixed size ratio, y times the derivative of the scaled-particle w with respect to y is gf = yv[(1+sv)² + s²v(v−1)]. -/
theorem derivative_of_w_in_log_coverage (y s v gf : ℝ) (hy : 0 < y) (hs : 0 < s) (hne : 1 - y ≠ 0) (hne1 : (1 - y) ^ 2 ≠ 0)
    (ev : v = 1 / (1 - y)) (egf : gf = y * v * ((1 + s * v) ^ 2 + s ^ 2 * v * (v - 1))) :
    y * deriv (fun y ↦ (-log (1 - y)) + 2 * s * y / (1 - y) + s ^ 2 * y / (1 - y) ^ 2) y = gf := by
  subst egf ev
  have hder : HasDerivAt (fun y ↦ (-log (1 - y)) + 2 * s * y / (1 - y) + s ^ 2 * y / (1 - y) ^ 2) _ y :=
    ((((hasDerivAt_id' _).const_sub 1).log hne).fun_neg.fun_add (((hasDerivAt_id' _).const_mul (2 * s)).fun_div ((hasDerivAt_id' _).const_sub 1) hne)).fun_add (((hasDerivAt_id' _).const_mul (s ^ 2)).fun_div (((hasDerivAt_id' _).const_sub 1).fun_pow 2) hne1)
  rw [hder.deriv]
  field_simp
  ring

/-- The ratio gf/hf of the formulas for y·∂w/∂y and ∂w/∂s equals qf = (1+sv)/2 + [s(v−1)/2]·sv/(1+sv). -/
theorem ratio_of_coverage_and_size_sensitivities (y s v gf hf qf : ℝ) (hy : 0 < y) (hs : 0 < s) (hne : 1 - y ≠ 0) (hne1 : 1 + s * v ≠ 0)
    (hne2 : hf ≠ 0) (ev : v = 1 / (1 - y))
    (egf : gf = y * v * ((1 + s * v) ^ 2 + s ^ 2 * v * (v - 1)))
    (ehf : hf = 2 * y * v * (1 + s * v))
    (eqf : qf = (1 + s * v) / 2 + s * (v - 1) / 2 * s * v / (1 + s * v)) :
    gf / hf = qf := by
  subst eqf ehf egf ev
  field_simp

/-- At y = 0, where v = 1, the formula for qf takes the value (1+s)/2. -/
theorem sensitivity_ratio_at_zero_coverage (s : ℝ) (hs : 0 < s) (hne : 1 + s * (1 / (1 - 0)) ≠ 0) :
    (1 + s * (1 / (1 - 0))) / 2 + s * (1 / (1 - 0) - 1) / 2 * s * (1 / (1 - 0)) / (1 + s * (1 / (1 - 0))) = (1 + s) / 2 := by
  ring

end BlockingOfAPrecursorByA
